import Mathlib

/-!
# Collapse of {222} planes in bcc Ti–Mo: ω cell and energy

In a quenched Ti–Mo crystal, modelled as bcc β with the same average atom on every site, a longitudinal wave with wave vector (2π/L)(2/3)[111] displaces the (222) planes. L is the lattice parameter of β. In the ω phase, two of every three planes meet midway while the third stays put; the cell dimensions are held fixed.

A > 0 is the amplitude of the wave. For the wave that leads to ω, the energy per atom relative to β is modelled as the polynomial r·A²/2 − w·A³/3 + v·A⁴/4. Its quadratic, cubic and quartic coefficients are thus r/2, −w/3 and v/4, with r, w and v positive.
-/

open Real

namespace CollapseOfPlanesInBccTi

/-- The hexagonal ω cell with edge √2·L and height √3·L/2 has the volume 3L³/2. This is three times the volume per atom of the bcc crystal, L³/2. -/
theorem omega_cell_volume_eq_three_bcc_atomic_volumes (L : ℝ) (hL : 0 < L) :
    √3 / 2 * (√2 * L) ^ 2 * (√3 * L / 2) = 3 * L ^ 3 / 2 := by
  grind

/-- Between two sites separated by the bcc lattice vector (L/2, L/2, −L/2), the phase of the wave changes by 2π/3. -/
theorem wave_phase_change_under_bcc_translation (L : ℝ) (hL : 0 < L) :
    2 * π / L * (2 / 3) * (L / 2 + L / 2 - L / 2) = 2 * π / 3 := by
  field_simp
  ring

/-- The energy of the ω wave equals v·A²(A − 2w/(3v))²/4, which vanishes at the amplitude A = 2w/(3v), plus a term in A² that changes sign at r = 2w²/(9v). -/
theorem omega_energy_complete_square (A w v r : ℝ) (hA : 0 < A) (hw : 0 < w) (hv : 0 < v) (hr : 0 < r) :
    r * A ^ 2 / 2 - w * A ^ 3 / 3 + v * A ^ 4 / 4 = v * A ^ 2 * (A - 2 * w / (3 * v)) ^ 2 / 4 + (r - 2 * w ^ 2 / (9 * v)) * A ^ 2 / 2 := by
  field_simp
  ring

end CollapseOfPlanesInBccTi
